import Mathlib

/-!
# The SAFT chain term: pressure identities for hard-sphere chains

SAFT describes chains of nseg touching hard spheres at packing fraction eta, without attraction between chains. The reference fluid of free spheres follows Carnahan–Starling: ZHS is its compressibility factor and aHS its residual Helmholtz energy over kT, both per sphere; gc is its radial distribution function at contact, and Dg = eta·d(ln gc)/d(eta). For the chain fluid, Zc is the compressibility factor, ares the residual Helmholtz energy over kT and muc the residual chemical potential over kT, all per chain. Their formulas, taken as premises, follow from approximating bonds as independent. Zinf is the infinite-chain compressibility factor per sphere. Chains can form by bonding nseg equally abundant species of sticky spheres: X is the fraction of unbonded sites, Xs its equilibrium value, and u = ρΔ, with ρ the number density of each species and Δ the bonding volume times gc.
-/

open Real

namespace TheSaftChainTermPressureIdentities

/-- The Carnahan–Starling compressibility factor and the contact value gc = (1 − eta/2)/(1 − eta)³ satisfy the hard-sphere virial relation ZHS = 1 + 4·eta·gc. -/
theorem carnahan_starling_contact_value_satisfies_virial_relation (eta ZHS gc : ℝ) (heta : 0 < eta) (hne : (1 - eta) ^ 3 ≠ 0)
    (eZHS : ZHS = (1 + eta + eta ^ 2 - eta ^ 3) / (1 - eta) ^ 3)
    (egc : gc = (1 - eta / 2) / (1 - eta) ^ 3) :
    ZHS = 1 + 4 * eta * gc := by
  subst egc eZHS
  grind

/-- For u > 0, the fraction of unbonded sites Xs = 2/(1 + √(1 + 4u)) satisfies the law of mass action 1 − Xs = u·Xs². -/
theorem unbonded_fraction_satisfies_mass_action (u Xs : ℝ) (hu : 0 < u) (eXs : Xs = 2 / (1 + √(1 + 4 * u))) :
    1 - Xs = u * Xs ^ 2 := by
  subst eXs
  grind

/-- The expressions for the residual chemical potential, the residual Helmholtz energy and the compressibility factor of the pure chain fluid satisfy the Euler relation 1 + muc − ares = Zc. -/
theorem chain_fluid_satisfies_residual_euler_relation (eta nseg Dg ZHS Zc aHS gc ares muc : ℝ) (heta : 0 < eta) (hnseg : 0 < nseg)
    (hne : 1 - eta ≠ 0) (hne1 : 2 - eta ≠ 0) (hne2 : (1 - eta) ^ 3 ≠ 0)
    (hne3 : (1 - eta) ^ 2 ≠ 0) (eDg : Dg = 3 * eta / (1 - eta) - eta / (2 - eta))
    (eZHS : ZHS = (1 + eta + eta ^ 2 - eta ^ 3) / (1 - eta) ^ 3)
    (eZc : Zc = nseg * ZHS - (nseg - 1) * (1 + Dg))
    (eaHS : aHS = (4 * eta - 3 * eta ^ 2) / (1 - eta) ^ 2)
    (egc : gc = (1 - eta / 2) / (1 - eta) ^ 3)
    (eares : ares = nseg * aHS - (nseg - 1) * log gc)
    (emuc : muc = nseg * (aHS + ZHS - 1) - (nseg - 1) * (log gc + Dg)) :
    1 + muc - ares = Zc := by
  subst emuc eares egc eaHS eZc eZHS eDg
  ring

/-- For the Carnahan–Starling reference fluid, ZHS − 1 − Dg equals Zinf = eta(3 − 2·eta)(1 + 2·eta − eta²)/[(1 − eta)³(2 − eta)], the closed form of the infinite-chain compressibility factor per sphere. -/
theorem infinite_chain_compressibility_factor_closed_form (eta Dg ZHS Zinf : ℝ) (heta : 0 < eta) (hne : 1 - eta ≠ 0) (hne1 : 2 - eta ≠ 0)
    (hne2 : (1 - eta) ^ 3 ≠ 0) (hne3 : (1 - eta) ^ 3 * (2 - eta) ≠ 0)
    (eDg : Dg = 3 * eta / (1 - eta) - eta / (2 - eta))
    (eZHS : ZHS = (1 + eta + eta ^ 2 - eta ^ 3) / (1 - eta) ^ 3)
    (eZinf : Zinf = eta * (3 - 2 * eta) * (1 + 2 * eta - eta ^ 2) / ((1 - eta) ^ 3 * (2 - eta))) :
    ZHS - 1 - Dg = Zinf := by
  subst eZinf eZHS eDg
  field_simp
  ring

/-- For chains of nseg spheres, the compressibility factor per sphere Zc/nseg equals the infinite-chain value Zinf plus (1 + Dg)/nseg. -/
theorem compressibility_factor_per_sphere_finite_chain_correction (eta nseg Dg ZHS Zc Zinf : ℝ) (heta : 0 < eta) (hnseg : 0 < nseg) (hne : 1 - eta ≠ 0)
    (hne1 : 2 - eta ≠ 0) (hne2 : (1 - eta) ^ 3 ≠ 0) (hne3 : (1 - eta) ^ 3 * (2 - eta) ≠ 0)
    (eDg : Dg = 3 * eta / (1 - eta) - eta / (2 - eta))
    (eZHS : ZHS = (1 + eta + eta ^ 2 - eta ^ 3) / (1 - eta) ^ 3)
    (eZc : Zc = nseg * ZHS - (nseg - 1) * (1 + Dg))
    (eZinf : Zinf = eta * (3 - 2 * eta) * (1 + 2 * eta - eta ^ 2) / ((1 - eta) ^ 3 * (2 - eta))) :
    Zc / nseg = Zinf + (1 + Dg) / nseg := by
  subst eZinf eZc eZHS eDg
  field_simp
  ring

/-- With a fraction X of sites unbonded, the compressibility factor per sphere, [nseg·ZHS − (nseg − 1)(1 − X)(1 + Dg)]/nseg, equals Zinf plus a correction. This correction is 1 + Dg divided by the mean cluster size nseg/[1 + (nseg − 1)X]. -/
theorem compressibility_factor_per_sphere_at_partial_bonding (eta X nseg Dg ZHS Zinf : ℝ) (heta : 0 < eta) (hX : 0 < X) (hnseg : 0 < nseg)
    (hne : 1 - eta ≠ 0) (hne1 : 2 - eta ≠ 0) (hne2 : (1 - eta) ^ 3 ≠ 0)
    (hne3 : (1 - eta) ^ 3 * (2 - eta) ≠ 0) (eDg : Dg = 3 * eta / (1 - eta) - eta / (2 - eta))
    (eZHS : ZHS = (1 + eta + eta ^ 2 - eta ^ 3) / (1 - eta) ^ 3)
    (eZinf : Zinf = eta * (3 - 2 * eta) * (1 + 2 * eta - eta ^ 2) / ((1 - eta) ^ 3 * (2 - eta))) :
    (nseg * ZHS - (nseg - 1) * (1 - X) * (1 + Dg)) / nseg = Zinf + (1 + Dg) * (1 + (nseg - 1) * X) / nseg := by
  subst eZinf eZHS eDg
  field_simp
  ring

end TheSaftChainTermPressureIdentities
